import Mathlib

/-!
# Exponent arithmetic for a dangerously irrelevant φ⁶ coupling at a tricritical point

Consider tricritical φ⁶ theory near the Gaussian fixed point, with sixth-order coupling v and external field h. The symbol d is the spatial dimension. The physics concerns d > 3, while the theorems are algebraic identities stated for real d > 0.

The following are taken as given. Rescaling lengths by b multiplies the coefficient of φⁿ by b^(d − n(d−2)/2). So h has eigenvalue yₕ = (d+2)/2, and v has eigenvalue yᵥ, with |yᵥ| = 2(d−3) for d > 3. As v → 0, the singular free energy density on the ordered side is v^(−p) times a function of temperature and v^s h, with p = 1/2 and s = 1/4. In a periodic box of side L at the tricritical point, the susceptibility is χ = L² X(v L^(−2(d−3))), with X(x) ∝ x^(−1/3) for small x.
-/

open Real

namespace ExponentArithmeticForADangerouslyIrrelevant

/-- The eigenvalue of the φ⁶ coupling, yᵥ = d − 6(d−2)/2, equals −2(d−3). -/
theorem sixth_order_coupling_eigenvalue (d : ℝ) (hd : 0 < d) :
    d - 6 * (d - 2) / 2 = (-2) * (d - 3) := by
  ring

/-- The effective dimension D = d − p|yᵥ| in the scaling form of the free energy equals 3 when p = 1/2 and |yᵥ| = 2(d−3). -/
theorem effective_dimension_eq_three (d : ℝ) (hd : 0 < d) :
    d - 1 / 2 * 2 * (d - 3) = 3 := by
  ring

/-- The effective field eigenvalue Y = yₕ − s|yᵥ| equals 5/2 when yₕ = (d+2)/2, s = 1/4 and |yᵥ| = 2(d−3). -/
theorem effective_field_eigenvalue_eq_five_halves (d : ℝ) (hd : 0 < d) :
    (d + 2) / 2 - 1 / 4 * 2 * (d - 3) = 5 / 2 := by
  ring

/-- The two powers of L in the tricritical susceptibility of a periodic box, 2 from the prefactor and 2(d−3)/3 from the scaling function X, add up to 2d/3. -/
theorem box_susceptibility_exponent_eq_two_thirds_d (d : ℝ) (hd : 0 < d) :
    2 + 2 * (d - 3) / 3 = 2 * d / 3 := by
  ring

end ExponentArithmeticForADangerouslyIrrelevant
